import Mathlib

/-!
# Long-range correlation potential of an electron outside a hydrogenic 1s core

In atomic units, an outer electron (n, l) at radius r sees charge q = Zs − 1 outside a hydrogenic 1s core of nuclear charge Zs. Their direct interaction is taken to second order, without exchange, and expanded in multipoles and inverse core excitation energies Δₖ. On the energy shell this gives the potential −ad/(2r⁴) − (aq − 6·bd)/(2r⁶) + …, whose first two terms shift the level by W₄ and W₆. Here ad and aq are the core's dipole and quadrupole polarizabilities; bd = Σₖ|⟨k|z|0⟩|²/Δₖ² and gd = Σₖ|⟨k|z|0⟩|²/Δₖ³, summed over excited core states, are its nonadiabatic coefficients. Their values and the radial moment relations are taken as given. Further, x = Zs·r, L = l(l+1), u = 1/n², m3 = ⟨r⁻³⟩/⟨r⁻²⟩, m4 = ⟨r⁻⁴⟩/⟨r⁻²⟩ and t4 = W₄/⟨r⁻²⟩, with ⟨r⁻²⟩ = q²/[n³(l+½)]. Finally, rhoInf is −W₆/W₄ at the series limit n → ∞.
-/

open Real

namespace LongRangeCorrelationPotentialOfAn

/-- With aq = 15/Zs⁶ and bd = 43/(8Zs⁶), the coefficient 6·bd − aq of 1/(2r⁶) in the potential equals 69/(4Zs⁶). -/
theorem net_inverse_sixth_power_coefficient (Zs aq bd : ℝ) (hZs : 0 < Zs) (eaq : aq = 15 / Zs ^ 6) (ebd : bd = 43 / (8 * Zs ^ 6)) :
    6 * bd - aq = 69 / (4 * Zs ^ 6) := by
  subst ebd eaq
  ring

/-- With the hydrogenic core coefficients and r = x/Zs, the r⁻⁴ and r⁻⁶ terms of the potential add up to −9/(4x⁴)·(1 − 23/(6x²)), which depends on x alone. -/
theorem two_term_potential_in_scaled_radius (x Zs : ℝ) (hx : 0 < x) (hZs : 0 < Zs) :
    (-(9 / (2 * Zs ^ 4))) / (2 * (x / Zs) ^ 4) - (15 / Zs ^ 6 - 6 * (43 / (8 * Zs ^ 6))) / (2 * (x / Zs) ^ 6) = (-9) / (4 * x ^ 4) * (1 - 23 / (6 * x ^ 2)) := by
  field_simp
  ring

/-- For the hydrogenic core, bd·q²/(ad·n²) equals 43(q/Zs)²/(36n²). This expression is the first-order fractional change of the r⁻⁴ coefficient when the potential is evaluated at threshold instead of at the level's own energy. -/
theorem off_shell_fraction_of_dipole_term (q Zs n ad bd : ℝ) (hq : 0 < q) (hZs : 0 < Zs) (hn : 0 < n) (ead : ad = 9 / (2 * Zs ^ 4))
    (ebd : bd = 43 / (8 * Zs ^ 6)) :
    bd * q ^ 2 / (ad * n ^ 2) = 43 * (q / Zs) ^ 2 / (36 * n ^ 2) := by
  subst ebd ead
  field_simp
  ring

/-- Given ad = 9/(2Zs⁴) and Kramers' relations for m3 and m4, the scaled dipole shift t4·q², which stands for n³(l+½)·W₄, equals −9(q/Zs)⁴(3 − L·u)/[8L(L − 3/4)]. -/
theorem leading_dipole_shift_from_radial_moments (q Zs u L ad m3 m4 t4 : ℝ) (hq : 0 < q) (hZs : 0 < Zs) (hu : 0 < u) (hL : 0 < L)
    (hne : 2 * (L - 3 / 4) ≠ 0) (hne1 : 8 * L * (L - 3 / 4) ≠ 0)
    (ead : ad = 9 / (2 * Zs ^ 4)) (em3 : m3 = q / L)
    (em4 : m4 = (3 * q * m3 - q ^ 2 * u) / (2 * (L - 3 / 4))) (et4 : t4 = (-ad) / 2 * m4) :
    t4 * q ^ 2 = (-9) * (q / Zs) ^ 4 * (3 - L * u) / (8 * L * (L - 3 / 4)) := by
  subst et4 em4 em3 ead
  field_simp
  ring

/-- Setting 1/n² to zero in the closed expression for −W₆/W₄ gives rhoInf = (805/72)(q/Zs)²/[(L − 2)(L − 15/4)]. -/
theorem shift_ratio_at_series_limit (q Zs L rhoInf : ℝ) (hq : 0 < q) (hZs : 0 < Zs) (hL : 0 < L)
    (hne : (L - 2) * (L - 15 / 4) ≠ 0) (hne1 : (3 - L * 0) * (L - 2) * (L - 15 / 4) ≠ 0)
    (erhoInf : rhoInf = 805 / 72 * (q / Zs) ^ 2 / ((L - 2) * (L - 15 / 4))) :
    23 / 24 * (q / Zs) ^ 2 * (35 - 5 * (6 * L - 5) * 0 + 3 * L * (L - 2) * 0 ^ 2) / ((3 - L * 0) * (L - 2) * (L - 15 / 4)) = rhoInf := by
  subst erhoInf
  field_simp
  ring

/-- For the hydrogenic core, with gd = 319/(24Zs⁸), the ratio 9·gd·q²/(6·bd − aq), which compares the second nonadiabatic dipole coefficient with the net r⁻⁶ coefficient, equals (319/46)(q/Zs)². -/
theorem second_nonadiabatic_to_inverse_sixth_coefficient_ratio (q Zs aq bd gd : ℝ) (hq : 0 < q) (hZs : 0 < Zs) (hne : 6 * bd - aq ≠ 0)
    (eaq : aq = 15 / Zs ^ 6) (ebd : bd = 43 / (8 * Zs ^ 6)) (egd : gd = 319 / (24 * Zs ^ 8)) :
    9 * gd * q ^ 2 / (6 * bd - aq) = 319 / 46 * (q / Zs) ^ 2 := by
  subst egd ebd eaq
  field_simp
  ring

end LongRangeCorrelationPotentialOfAn
